import Mathlib

/-!
# Sheet resistance of a partly agglomerated germanide film

Circular openings cover a random area fraction f of an ohmic germanide film. Volume conservation thickens the remainder by the factor tt = 1/(1−f). The symmetric effective medium treats each patch as a disc of radius a in a sheet of conductance Ge, with unit far field; r and th are polar coordinates, th measured from the field. G1 and G2 are the sheet conductances of film and openings. For insulating openings and f < 1/2, Yf = (1−f)/(1−2f) is the sheet resistance relative to the intact film; dl = 1/2−f is the distance from the percolation threshold. If resistivity varies with thickness t as 1+ℓ/t, this ratio becomes Ysz; lam is ℓ over the initial thickness, and Qf = (1+lam·f)/(1+lam). With a perfectly contacted conducting underlayer, sv is the intact film's sheet resistance divided by the underlayer's.
-/

open Real

namespace SheetResistanceOfAPartlyAgglomerated

/-- For a disc of conductance G2, with β = (G2−Ge)/(G2+Ge), the outer potential −(r − βa²/r)·cos th and the inner potential −(1−β)·r·cos th agree at the rim r = a. -/
theorem potential_continuous_at_disc_rim (G2 Ge a th : ℝ) (hG2 : 0 < G2) (hGe : 0 < Ge) (ha : 0 < a) (hth : 0 < th) :
    (-(a - (G2 - Ge) / (G2 + Ge) * a ^ 2 / a)) * cos th = (-(1 - (G2 - Ge) / (G2 + Ge))) * a * cos th := by
  field_simp

/-- With β = (G2−Ge)/(G2+Ge), the radial current is continuous at r = a: Ge times the r-derivative of the outer potential equals G2 times that of the inner potential. -/
theorem radial_current_continuous_at_disc_rim (G2 Ge a th : ℝ) (hG2 : 0 < G2) (hGe : 0 < Ge) (ha : 0 < a) (hth : 0 < th) :
    Ge * deriv (fun r ↦ (-(r - (G2 - Ge) / (G2 + Ge) * a ^ 2 / r)) * cos th) a = G2 * deriv (fun r ↦ (-(1 - (G2 - Ge) / (G2 + Ge))) * r * cos th) a := by
  have hder1 : HasDerivAt (fun r ↦ (-(r - (G2 - Ge) / (G2 + Ge) * a ^ 2 / r)) * cos th) _ a :=
    ((hasDerivAt_id' _).fun_sub ((hasDerivAt_const _ ((G2 - Ge) / (G2 + Ge) * a ^ 2)).fun_div (hasDerivAt_id' _) (by positivity))).fun_neg.mul_const (cos th)
  have hder2 : HasDerivAt (fun r ↦ (-(1 - (G2 - Ge) / (G2 + Ge))) * r * cos th) _ a :=
    ((hasDerivAt_id' _).const_mul (-(1 - (G2 - Ge) / (G2 + Ge)))).mul_const (cos th)
  rw [hder1.deriv, hder2.deriv]
  field_simp
  ring

/-- The area average of (G−Ge)/(G+Ge) over film (G = G1) and openings (G = G2), multiplied by both denominators, equals G1·G2 + (1−2f)(G1−G2)·Ge − Ge². -/
theorem effective_medium_average_clears_to_quadratic (f G1 G2 Ge : ℝ) (hf : 0 < f) (hG1 : 0 < G1) (hG2 : 0 < G2) (hGe : 0 < Ge) :
    ((1 - f) * (G1 - Ge) / (G1 + Ge) + f * (G2 - Ge) / (G2 + Ge)) * (G1 + Ge) * (G2 + Ge) = G1 * G2 + (1 - 2 * f) * (G1 - G2) * Ge - Ge ^ 2 := by
  field_simp
  ring

/-- The resistance ratio Yf equals 1 + f + 2f² plus the exact remainder 4f³/(1−2f). -/
theorem resistance_ratio_second_order_with_remainder (f Yf : ℝ) (hf : 0 < f) (hne : 1 - 2 * f ≠ 0) (eYf : Yf = (1 - f) / (1 - 2 * f)) :
    Yf = 1 + f + 2 * f ^ 2 + 4 * f ^ 3 / (1 - 2 * f) := by
  subst eYf
  grind

/-- The linear estimate f misses the fraction 2f of the excess resistance Yf − 1. -/
theorem linear_estimate_misses_fraction_two_f_of_excess (f Yf : ℝ) (hf : 0 < f) (hne : 1 - 2 * f ≠ 0) (hne1 : Yf - 1 ≠ 0)
    (eYf : Yf = (1 - f) / (1 - 2 * f)) :
    (Yf - 1 - f) / (Yf - 1) = 2 * f := by
  subst eYf
  grind

/-- At f = 1/2 − dl, below the threshold, the resistance ratio (1−f)/(1−2f) equals exactly 1/(4·dl) + 1/2. -/
theorem resistance_ratio_is_pole_plus_constant (dl : ℝ) (hdl : 0 < dl) (hne : 1 - 2 * (1 / 2 - dl) ≠ 0) :
    (1 - (1 / 2 - dl)) / (1 - 2 * (1 / 2 - dl)) = 1 / (4 * dl) + 1 / 2 := by
  field_simp
  ring

/-- The area fraction of the openings is recovered from the resistance ratio as f = (Yf−1)/(2·Yf−1). -/
theorem area_fraction_from_resistance_ratio (f Yf : ℝ) (hf : 0 < f) (hne : 1 - 2 * f ≠ 0) (hne1 : 2 * Yf - 1 ≠ 0)
    (eYf : Yf = (1 - f) / (1 - 2 * f)) :
    (Yf - 1) / (2 * Yf - 1) = f := by
  subst eYf
  grind

/-- With thickness-dependent resistivity, the ratio Ysz is 1/(tt·(1−2f)) times the resistivity factor (1+lam/tt)/(1+lam). Its excess Ysz − 1 equals the constant-resistivity excess f/(1−2f) times Qf. -/
theorem thickness_dependence_scales_excess_resistance (f lam Qf tt Ysz : ℝ) (hf : 0 < f) (hlam : 0 < lam) (hne : 1 - f ≠ 0)
    (hne1 : tt * (1 - 2 * f) ≠ 0) (hne2 : tt ≠ 0) (hne3 : 1 - 2 * f ≠ 0)
    (eQf : Qf = (1 + lam * f) / (1 + lam)) (ett : tt = 1 / (1 - f))
    (eYsz : Ysz = (1 + lam / tt) / (1 + lam) / (tt * (1 - 2 * f))) :
    Ysz - 1 = f / (1 - 2 * f) * Qf := by
  subst eYsz ett eQf
  grind

/-- The factor Qf that scales the excess resistance equals f + (1−f)/(1+lam). -/
theorem excess_factor_decomposition (f lam Qf : ℝ) (hf : 0 < f) (hlam : 0 < lam) (eQf : Qf = (1 + lam * f) / (1 + lam)) :
    Qf = f + (1 - f) / (1 + lam) := by
  subst eQf
  field_simp
  ring

/-- At fixed f, the derivative of the factor (1+lam·f)/(1+lam) with respect to lam is −(1−f) at lam = 0. -/
theorem excess_factor_slope_at_lam_zero (f : ℝ) (hf : 0 < f) :
    deriv (fun lam ↦ (1 + lam * f) / (1 + lam)) 0 = -(1 - f) := by
  have hder : HasDerivAt (fun lam ↦ (1 + lam * f) / (1 + lam)) _ 0 :=
    (((hasDerivAt_id' _).mul_const f).const_add 1).fun_div ((hasDerivAt_id' _).const_add 1) (by positivity)
  rw [hder.deriv]
  ring

/-- At lam = 1, the factor (1+lam·f)/(1+lam) equals (1+f)/2, halfway between 1 and f. -/
theorem excess_factor_halfway_at_lam_one (f : ℝ) (hf : 0 < f) :
    (1 + 1 * f) / (1 + 1) = (1 + f) / 2 := by
  ring

/-- With a perfectly contacted underlayer, the model's sheet conductance relative to the bare intact film is (b + √(b²+4c))/2, where b = (1−2f)/(1−f) and c = sv·(sv + 1/(1−f)). At f = 1/2 this expression equals √(sv·(sv+2)). -/
theorem conductance_with_underlayer_at_threshold (sv : ℝ) (hsv : 0 < sv) :
    ((1 - 2 * (1 / 2)) / (1 - 1 / 2) + √(((1 - 2 * (1 / 2)) / (1 - 1 / 2)) ^ 2 + 4 * (sv * (sv + 1 / (1 - 1 / 2))))) / 2 = √(sv * (sv + 2)) := by
  norm_num

end SheetResistanceOfAPartlyAgglomerated
